import Mathlib

/-!
# Energy derivative, radial kinetic energy and spread of 1/r in one-electron atoms

A nonrelativistic electron is bound in the Coulomb field of a fixed point nucleus of charge number Z, without spin terms or external fields; atomic units are used. The angular momentum quantum number l is treated as a continuous parameter, nr is the radial quantum number, and n = nr + l + 1 is the principal quantum number. The theorems take these as real numbers, with Z > 0 and l > 0.

The following are taken as given. The energy is E = −Z²/(2n²). The Hellmann–Feynman theorem gives the mean values ⟨1/r⟩ = Z/n² and ⟨1/r²⟩ = Z²/(n³(l + 1/2)), where r is the electron's distance from the nucleus. The virial theorem gives the mean kinetic energy Z²/(2n²). The kinetic energy consists of the radial part −(1/2)d²/dr² and the centrifugal part l(l + 1)/(2r²).
-/

open Real

namespace EnergyDerivativeRadialKineticEnergyAnd

/-- At fixed Z and nr, the derivative of the energy −Z²/(2(nr + l + 1)²) with respect to l is Z²/(nr + l + 1)³, for l > 0 and nr + l + 1 ≠ 0. -/
theorem energy_derivative_with_respect_to_l (Z l nr : ℝ) (hZ : 0 < Z) (hl : 0 < l) (hne : 2 * (nr + l + 1) ^ 2 ≠ 0)
    (hne1 : (nr + l + 1) ^ 3 ≠ 0) :
    deriv (fun l ↦ (-Z ^ 2) / (2 * (nr + l + 1) ^ 2)) l = Z ^ 2 / (nr + l + 1) ^ 3 := by
  have hder : HasDerivAt (fun l ↦ (-Z ^ 2) / (2 * (nr + l + 1) ^ 2)) _ l :=
    (hasDerivAt_const _ (-Z ^ 2)).fun_div (((((hasDerivAt_id' _).const_add nr).add_const 1).fun_pow 2).const_mul 2) hne
  rw [hder.deriv]
  grind

/-- For positive Z, l and n, subtracting the centrifugal part, l(l + 1)/2 times Z²/(n³(l + 1/2)), from the mean kinetic energy Z²/(2n²) leaves the radial part Z²/(2n²) · [1 − 2l(l + 1)/(n(2l + 1))]. -/
theorem radial_kinetic_energy_as_total_minus_centrifugal (Z l n : ℝ) (hZ : 0 < Z) (hl : 0 < l) (hn : 0 < n) :
    Z ^ 2 / (2 * n ^ 2) - l * (l + 1) / 2 * Z ^ 2 / (n ^ 3 * (l + 1 / 2)) = Z ^ 2 / (2 * n ^ 2) * (1 - 2 * l * (l + 1) / (n * (2 * l + 1))) := by
  field_simp

/-- With the given expressions for ⟨1/r⟩ and ⟨1/r²⟩, the relative variance ⟨1/r²⟩/⟨1/r⟩² − 1 equals (2nr + 1)/(2l + 1), independent of Z, for l > 0 and nr + l + 1 ≠ 0. -/
theorem relative_variance_of_inverse_radius (Z l nr : ℝ) (hZ : 0 < Z) (hl : 0 < l) (hne : (Z / (nr + l + 1) ^ 2) ^ 2 ≠ 0)
    (hne1 : (nr + l + 1) ^ 3 * (l + 1 / 2) ≠ 0) (hne2 : (nr + l + 1) ^ 2 ≠ 0) :
    Z ^ 2 / ((nr + l + 1) ^ 3 * (l + 1 / 2)) / (Z / (nr + l + 1) ^ 2) ^ 2 - 1 = (2 * nr + 1) / (2 * l + 1) := by
  field_simp
  ring

end EnergyDerivativeRadialKineticEnergyAnd
